import Mathlib

/-!
# d functions of π type about a [111] bond in a bcc crystal

In body-centred cubic iron, nearest-neighbour bonds run along [111] and equivalent directions. The real numbers x, y, z are Cartesian coordinates along the cubic axes, measured from an atom. Up to a common radial function and a common constant, its five d orbitals are xy, yz, zx, (x² − y²)/2 and (3z² − r²)/(2√3), where 3z² − r² = 2z² − x² − y². The coordinate along the [111] bond is Z = (x + y + z)/√3. Two coordinates perpendicular to the bond and to each other are proportional to x − y and x + y − 2z. The d functions with angular momentum |m| = 1 about the bond (π type) are products of Z with a perpendicular coordinate. The theorems write two such products, without normalisation, in terms of the cubic d orbitals.
-/

open Real

namespace DFunctionsOfTypeAboutA

/-- The combination of d functions with coefficients −1 on yz, 1 on zx and 2 on (x² − y²)/2 equals the product of x + y + z, which is proportional to the coordinate along the [111] bond, and the perpendicular coordinate x − y. -/
theorem d_combination_eq_bond_coordinate_mul_x_sub_y (x y z : ℝ) :
    (-y) * z + z * x + 2 * (x ^ 2 - y ^ 2) / 2 = (x + y + z) * (x - y) := by
  ring

/-- The combination of d functions with coefficients 2 on xy, −1 on yz, −1 on zx and −2√3 on (3z² − r²)/(2√3) equals the product of x + y + z and the perpendicular coordinate x + y − 2z. -/
theorem d_combination_eq_bond_coordinate_mul_x_add_y_sub_two_z (x y z : ℝ) :
    2 * x * y - y * z - z * x - 2 * √3 * (2 * z ^ 2 - x ^ 2 - y ^ 2) / (2 * √3) = (x + y + z) * (x + y - 2 * z) := by
  field_simp
  ring

end DFunctionsOfTypeAboutA
